import Mathlib

/-!
# Algebraic steps toward the Ginzburg–Landau penetration depth of a clean superconductor

A clean isotropic superconductor just below its critical temperature Tc has the Ginzburg–Landau free-energy density

f = Ns·[−tau·X + bs·X² + cs·(2·qs·As/hs)²·X],

taken as given for a real uniform gap Δ and a weak vector potential of magnitude As. Here X = |Δ|², tau = 1 − T/Tc, Ns is the normal density of states per volume, energy and spin, qs the elementary charge and hs the reduced Planck constant. The quartic coefficient is bs, and the gradient coefficient is cs = hs²·vs²·bs/3, with vs the Fermi speed. The current density is −∂f/∂As; Ampère's law gives the penetration depth λ through 1/λ² = 8·mus·qs²·Ns·cs·X/hs², with mus the vacuum permeability. A parabolic band with mass ms and Fermi wave number ks has electron density n = ks³/(3π²), Ns = ms·ks/(2π²·hs²) and vs = hs·ks/ms. All parameters are positive.
-/

open Real

namespace AlgebraicStepsTowardTheGinzburgLandau

/-- The field-free uniform free-energy density divided by Ns, −tau·X + bs·X², has zero derivative with respect to the squared gap X at X = tau/(2·bs). -/
theorem uniform_free_energy_stationary_at_equilibrium_gap (bs tau : ℝ) (hbs : 0 < bs) (htau : 0 < tau) :
    deriv (fun X ↦ (-tau) * X + bs * X ^ 2) (tau / (2 * bs)) = 0 := by
  have hder : HasDerivAt (fun X ↦ (-tau) * X + bs * X ^ 2) _ (tau / (2 * bs)) :=
    ((hasDerivAt_id' _).const_mul (-tau)).fun_add (((hasDerivAt_id' _).fun_pow 2).const_mul bs)
  rw [hder.deriv]
  grind

/-- The gradient term Ns·cs·(2·qs·As/hs)²·X of the free-energy density has derivative 8·qs²·Ns·cs·X·As/hs² with respect to the vector potential As. This is minus the current density. -/
theorem gradient_energy_derivative_in_vector_potential (X As cs hs qs Ns : ℝ) (hX : 0 < X) (hAs : 0 < As) (hcs : 0 < cs) (hhs : 0 < hs)
    (hqs : 0 < qs) (hNs : 0 < Ns) :
    deriv (fun As ↦ Ns * cs * (2 * qs * As / hs) ^ 2 * X) As = 8 * qs ^ 2 * Ns * cs * X * As / hs ^ 2 := by
  have hder : HasDerivAt (fun As ↦ Ns * cs * (2 * qs * As / hs) ^ 2 * X) _ As :=
    (((((hasDerivAt_id' _).const_mul (2 * qs)).div_const hs).fun_pow 2).const_mul (Ns * cs)).mul_const X
  rw [hder.deriv]
  ring

/-- Inserting cs = hs²·vs²·bs/3 and X = tau/(2·bs) into the expression 8·mus·qs²·Ns·cs·X/hs² for 1/λ² gives (4/3)·mus·qs²·Ns·vs²·tau, in which the quartic coefficient bs has cancelled. -/
theorem inverse_square_penetration_depth_at_equilibrium_gap (bs hs qs mus Ns vs tau : ℝ) (hbs : 0 < bs) (hhs : 0 < hs) (hqs : 0 < qs)
    (hmus : 0 < mus) (hNs : 0 < Ns) (hvs : 0 < vs) (htau : 0 < tau) :
    8 * mus * qs ^ 2 * Ns * (hs ^ 2 * vs ^ 2 * bs / 3) * (tau / (2 * bs)) / hs ^ 2 = 4 * mus * qs ^ 2 * Ns * vs ^ 2 * tau / 3 := by
  field_simp
  ring

/-- The parabolic-band expressions for the electron density n, the density of states per spin Ns and the Fermi speed vs satisfy n/ms = 2·Ns·vs²/3. -/
theorem parabolic_band_density_over_mass (hs ms ks : ℝ) (hhs : 0 < hs) (hms : 0 < ms) (hks : 0 < ks) :
    ks ^ 3 / (3 * π ^ 2 * ms) = 2 * (ms * ks / (2 * π ^ 2 * hs ^ 2)) * (hs * ks / ms) ^ 2 / 3 := by
  field_simp

end AlgebraicStepsTowardTheGinzburgLandau
